import Mathlib

/-!
# Energy transfer in a linear compliant amplifier

A linearly elastic amplifier with input port 1 and output port 2 has compliances C₁₁, C₁₂, C₂₂ and is loaded quasi-statically, without dissipation, against an output spring of stiffness k. The coupling parameter is qs = C₁₂²/(C₁₁C₂₂) = 1−s², with s > 0; x = kC₂₂ is the dimensionless load stiffness, and r = sx. The fraction of input work stored in the spring is taken as given: η = (1−s²)x/((1+x)(1+s²x)), with maximum η_max = (1−s)/(1+s) at r = 1.

In the lever example, a rigid bar perpendicular to a pivot beam has its input and output at distances b1 and b2 from the pivot, with bd = b1−b2. The input and output displacements parallel to the pivot beam are v1 and v2, zs is the pivot tip's axial displacement, and ths is the bar's small rotation angle.
-/

open Real

namespace EnergyTransferInALinearCompliant

/-- For x > 0, the derivative of the transferred fraction η with respect to the dimensionless load stiffness x is qs(1−s²x²)/((1+x)²(1+s²x)²). -/
theorem deriv_transferred_fraction_wrt_load_stiffness (x s qs : ℝ) (hx : 0 < x) (hs : 0 < s) (eqs : qs = 1 - s ^ 2) :
    deriv (fun x ↦ (1 - s ^ 2) * x / ((1 + x) * (1 + s ^ 2 * x))) x = qs * (1 - s ^ 2 * x ^ 2) / ((1 + x) ^ 2 * (1 + s ^ 2 * x) ^ 2) := by
  subst eqs
  have hder : HasDerivAt (fun x ↦ (1 - s ^ 2) * x / ((1 + x) * (1 + s ^ 2 * x))) _ x :=
    ((hasDerivAt_id' _).const_mul (1 - s ^ 2)).fun_div (((hasDerivAt_id' _).const_add 1).fun_mul (((hasDerivAt_id' _).const_mul (s ^ 2)).const_add 1)) (by positivity)
  rw [hder.deriv]
  ring

/-- At the load x = r/s, with r > 0 and η ≠ 0, the coupling parameter divided by the transferred fraction is qs/η = 1 + s² + s(r + 1/r). -/
theorem coupling_div_transferred_fraction_eq (r s qs : ℝ) (hr : 0 < r) (hs : 0 < s)
    (hne : (1 - s ^ 2) * (r / s) / ((1 + r / s) * (1 + s ^ 2 * (r / s))) ≠ 0)
    (eqs : qs = 1 - s ^ 2) :
    qs / ((1 - s ^ 2) * (r / s) / ((1 + r / s) * (1 + s ^ 2 * (r / s)))) = 1 + s ^ 2 + s * (r + 1 / r) := by
  subst eqs
  grind

/-- At the load x = 1, that is k = 1/C₂₂, the transferred fraction is qs/(2(1+s²)). -/
theorem transferred_fraction_at_x_eq_one (s qs : ℝ) (hs : 0 < s) (eqs : qs = 1 - s ^ 2) :
    (1 - s ^ 2) * 1 / ((1 + 1) * (1 + s ^ 2 * 1)) = qs / (2 * (1 + s ^ 2)) := by
  subst eqs
  ring

/-- At the load x = 1/s², that is k = 1/(s²C₂₂), the transferred fraction is qs/(2(1+s²)). -/
theorem transferred_fraction_at_x_eq_inv_s_sq (s qs : ℝ) (hs : 0 < s) (eqs : qs = 1 - s ^ 2) :
    (1 - s ^ 2) * (1 / s ^ 2) / ((1 + 1 / s ^ 2) * (1 + s ^ 2 * (1 / s ^ 2))) = qs / (2 * (1 + s ^ 2)) := by
  subst eqs
  field_simp
  ring

/-- With η_max = (1−s)/(1+s), the coupling parameter is qs = 4η_max/(1+η_max)². -/
theorem coupling_in_terms_of_max_fraction (s qs : ℝ) (hs : 0 < s) (hne : (1 + (1 - s) / (1 + s)) ^ 2 ≠ 0) (eqs : qs = 1 - s ^ 2) :
    4 * ((1 - s) / (1 + s)) / (1 + (1 - s) / (1 + s)) ^ 2 = qs := by
  subst eqs
  field_simp
  ring

/-- For positive port displacements v1 and v2, the pivot shift zs = (b1·v2 − b2·v1)/bd and the rotation ths = (v1 − v2)/bd reproduce the input displacement: zs + b1·ths = v1. -/
theorem lever_shift_and_rotation_give_input_displacement (v1 v2 b2 bd b1 ths zs : ℝ) (hv1 : 0 < v1) (hv2 : 0 < v2) (hb2 : 0 < b2) (hbd : 0 < bd)
    (eb1 : b1 = b2 + bd) (eths : ths = (v1 - v2) / bd) (ezs : zs = (b1 * v2 - b2 * v1) / bd) :
    zs + b1 * ths = v1 := by
  subst ezs eths eb1
  field_simp
  ring

/-- For positive port displacements v1 and v2, the pivot shift zs = (b1·v2 − b2·v1)/bd and the rotation ths = (v1 − v2)/bd reproduce the output displacement: zs + b2·ths = v2. -/
theorem lever_shift_and_rotation_give_output_displacement (v1 v2 b2 bd ths b1 zs : ℝ) (hv1 : 0 < v1) (hv2 : 0 < v2) (hb2 : 0 < b2) (hbd : 0 < bd)
    (eths : ths = (v1 - v2) / bd) (eb1 : b1 = b2 + bd) (ezs : zs = (b1 * v2 - b2 * v1) / bd) :
    zs + b2 * ths = v2 := by
  subst ezs eb1 eths
  field_simp
  ring

end EnergyTransferInALinearCompliant
